import Mathlib

/-!
# Ostwald ripening: the growth-law cubic and the bottleneck at u = 3/2

Spherical oxide precipitates in silicon exchange material by diffusion. A precipitate of radius R obeys R² dR/dt = β(R/R* − 1), where β > 0 is constant and R*(t) is the growing critical radius. With the scaled size u = R/R* and the logarithmic time τ = 3 ln(R*/R*₀), where R*₀ is the initial critical radius, this becomes 3u² du/dτ = ν(u − 1) − u³, with ν = 3β/(dR*³/dt). The Lifshitz–Slyozov–Wagner (LSW) value is ν = 27/4. The symbol ep is ε in ν = (27/4)(1 − ε²). In the last theorem, nuM is ν written in terms of m, where −2m is the negative root of the cubic u³ − νu + ν. The other two roots have mean m, and when they are a complex pair, w2 is the square of their imaginary part.
-/

open Real

namespace OstwaldRipeningTheGrowthLawCubic

/-- At the LSW value ν = 27/4, the cubic u³ − ν(u − 1) equals (u − 3/2)²(u + 3) for every positive scaled size u. -/
theorem cubic_factorisation_at_lsw_value (u : ℝ) (hu : 0 < u) :
    u ^ 3 - 27 * (u - 1) / 4 = (u - 3 / 2) ^ 2 * (u + 3) := by
  ring

/-- For ν = (27/4)(1 − ε²) with ε > 0, the expression (ν(u − 1) − u³)/(3u²) for du/dτ equals −ε²/2 at u = 3/2. -/
theorem scaled_size_rate_at_bottleneck (ep : ℝ) (hep : 0 < ep) :
    (27 * (1 - ep ^ 2) * (3 / 2 - 1) / 4 - (3 / 2) ^ 3) / (3 * (3 / 2) ^ 2) = (-ep ^ 2) / 2 := by
  ring

/-- With ν = 8m³/(1 + 2m) and w2 = m²(3 − 2m)/(1 + 2m), the cubic u³ − νu + ν equals (u + 2m)((u − m)² + w2) for positive u and m. -/
theorem cubic_factorisation_in_terms_of_m (u m nuM w2 : ℝ) (hu : 0 < u) (hm : 0 < m) (enuM : nuM = 8 * m ^ 3 / (1 + 2 * m))
    (ew2 : w2 = m ^ 2 * (3 - 2 * m) / (1 + 2 * m)) :
    u ^ 3 - nuM * u + nuM = (u + 2 * m) * ((u - m) ^ 2 + w2) := by
  subst ew2 enuM
  field_simp
  ring

end OstwaldRipeningTheGrowthLawCubic
